import Mathlib

/-!
# Recombination through traps: steady-state rates and equilibrium occupations

Traps of density Nt exchange electrons with a conduction band of electron density n and a valence band of hole density p. The mean capture coefficients are cn for electrons and cp for holes, and f is the fraction of traps holding an electron. The densities n1 and p1 are defined by the emission rates: Nt·cn·n1·f for electrons and Nt·cp·p1·(1 − f) for holes. All these densities and coefficients are positive, and f is given its steady-state value.

For equilibrium, xe, xt and xf are the energy of a conduction-band state, the effective trap level (including the trap's degeneracy factor) and the Fermi level, each divided by kT. The occupations of the band state and of the traps, fb and ft, are given by Fermi functions.
-/

open Real

namespace RecombinationThroughTrapsSteadyStateRates

/-- At the steady-state trap occupation, the net rate of electron capture from the conduction band is (n·p − n1·p1) / (τp0·(n + n1) + τn0·(p + p1)), with τp0 = 1/(Nt·cp) and τn0 = 1/(Nt·cn). -/
theorem net_electron_capture_rate_at_steady_state_occupation (Nt cn cp n p n1 p1 f : ℝ) (hNt : 0 < Nt) (hcn : 0 < cn) (hcp : 0 < cp) (hn : 0 < n)
    (hp : 0 < p) (hn1 : 0 < n1) (hp1 : 0 < p1)
    (ef : f = (cn * n + cp * p1) / (cn * (n + n1) + cp * (p + p1))) :
    Nt * cn * (n * (1 - f) - n1 * f) = (n * p - n1 * p1) / ((n + n1) / (Nt * cp) + (p + p1) / (Nt * cn)) := by
  subst ef
  field_simp
  ring

/-- At the steady-state trap occupation, the net rate of hole capture from the valence band is (n·p − n1·p1) / (τp0·(n + n1) + τn0·(p + p1)), with τp0 = 1/(Nt·cp) and τn0 = 1/(Nt·cn). -/
theorem net_hole_capture_rate_at_steady_state_occupation (Nt cn cp n p n1 p1 f : ℝ) (hNt : 0 < Nt) (hcn : 0 < cn) (hcp : 0 < cp) (hn : 0 < n)
    (hp : 0 < p) (hn1 : 0 < n1) (hp1 : 0 < p1)
    (ef : f = (cn * n + cp * p1) / (cn * (n + n1) + cp * (p + p1))) :
    Nt * cp * (p * f - p1 * (1 - f)) = (n * p - n1 * p1) / ((n + n1) / (Nt * cp) + (p + p1) / (Nt * cn)) := by
  subst ef
  field_simp
  ring

/-- In equilibrium, the ratio of empty to filled traps times the ratio of the filled to the empty fraction of the band state equals the exponential of the trap level minus the band-state energy, in units of kT. -/
theorem equilibrium_occupation_ratio_eq_exp (xe xt xf fb ft : ℝ) (hne : 1 - fb ≠ 0) (efb : fb = 1 / (1 + exp (xe - xf)))
    (eft : ft = 1 / (1 + exp (xt - xf))) :
    (1 - ft) / ft * fb / (1 - fb) = exp (xt - xe) := by
  subst eft efb
  simp only [Real.exp_add, Real.exp_sub, Real.exp_neg]
  field_simp
  ring

end RecombinationThroughTrapsSteadyStateRates
